import Mathlib

/-!
# Thermal conductivity of a porous film in two effective-medium models

A solid film contains spherical voids that fill a fraction P of its volume. Heat flow is steady and obeys Fourier's law, with temperature and normal heat flux continuous at every interface.

In the symmetric Bruggeman model, each region of solid or void is represented by a sphere in a uniform medium with the conductivity of the film. Here x is the film conductivity and ep the void conductivity, both divided by that of the solid. Self-consistency requires P(x − ep)/(2x + ep) + (1 − P)(x − 1)/(2x + 1) = 0.

In the incremental model, the voids are insulating and are added in small portions, each much wider than all earlier ones, to the existing porous material, which acts as a uniform host. The film conductivity divided by that of the solid is then (√(1 − P))³.
-/

open Real

namespace ThermalConductivityOfAPorousFilm

/-- The left side of the Bruggeman self-consistency condition, multiplied by both denominators, equals a quadratic polynomial in the conductivity ratio x. -/
theorem bruggeman_condition_cleared_eq_quadratic (x ep P : ℝ) (hx : 0 < x) (hep : 0 < ep) (hP : 0 < P) :
    P * (x - ep) * (2 * x + 1) + (1 - P) * (x - 1) * (2 * x + ep) = 2 * x ^ 2 - (2 - 3 * P + ep * (3 * P - 1)) * x - ep := by
  ring

/-- The derivative of the incremental model's conductivity ratio with respect to the porosity P is −3/2 times the ratio itself, divided by the solid fraction 1 − P. -/
theorem deriv_incremental_conductivity_ratio (P : ℝ) (hP : 0 < P) (hne : 1 - P ≠ 0) :
    deriv (fun P ↦ (√(1 - P)) ^ 3) P = (-3) / 2 * (√(1 - P)) ^ 3 / (1 - P) := by
  have hder : HasDerivAt (fun P ↦ (√(1 - P)) ^ 3) _ P :=
    (((hasDerivAt_id' _).const_sub 1).sqrt hne).fun_pow 3
  rw [hder.deriv]
  grind

end ThermalConductivityOfAPorousFilm
